import Mathlib

/-!
# First-order correction to Rice's level-crossing density for a skewed surface profile

A polished film is modelled by the height profile h = A(1 − exp(−a·g − a²/2)), where g(x) is a smooth stationary Gaussian process of zero mean and unit variance, A > 0 is the ceiling height, and a > 0 sets the departure from Gaussian statistics. In the theorems, aa is a, and v is the crossed level, measured from the mean height in units of the rms height.

The following are taken as given. For a weakly non-Gaussian profile, the density of up-crossings divided by Rice's Gaussian value is, to first order, 1 + S(v³ − 3v)/6 + Kv/2. Here S is the height skewness, and K is the mean product of height and squared slope, with height and slope each scaled to unit variance. For this model, S = −3a and K = −2a to leading order in a.
-/

open Real

namespace FirstOrderCorrectionToRiceS

/-- With S = −3a and K = −2a, the first-order correction S(v³ − 3v)/6 + Kv/2 to the crossing-density ratio equals −a(v³ − v)/2. -/
theorem first_order_crossing_correction_of_skewed_model (v aa : ℝ) (haa : 0 < aa) :
    (-3) * aa * (v ^ 3 - 3 * v) / 6 + (-2) * aa * v / 2 = (-aa) * (v ^ 3 - v) / 2 := by
  ring

/-- The first-order correction −a(v³ − v)/2 factors as −a·v(v − 1)(v + 1)/2. -/
theorem first_order_crossing_correction_factorization (v aa : ℝ) (haa : 0 < aa) :
    (-aa) * (v ^ 3 - v) / 2 = (-aa) * v * (v - 1) * (v + 1) / 2 := by
  ring

end FirstOrderCorrectionToRiceS
